import Mathlib

/-!
# Bond-wire skew: derivatives for the ratio of mode conversion to skew angle

Two bond wires of unequal length feed a differential amplifier. They are treated as uncoupled, lossless lines, matched at both ends, with the same effective relative permittivity. The longer wire delays its signal by a time τ more than the shorter one, so part of a purely differential input wave leaves as a common-mode wave. At frequency f, the skew angle is x = πfτ, in radians, which is half the phase difference between the two wires. For 0 < x < π/2, the magnitude of the differential-to-common transmission coefficient is sin x, and sin x / x is its ratio to the skew angle.
-/

open Real

namespace BondWireSkewDerivativesForThe

/-- For a positive skew angle x, the derivative of sin x / x with respect to x is (x cos x − sin x) / x². -/
theorem deriv_conversion_to_skew_angle_ratio (x : ℝ) (hx : 0 < x) :
    deriv (fun x ↦ sin x / x) x = (x * cos x - sin x) / x ^ 2 := by
  have hder : HasDerivAt (fun x ↦ sin x / x) _ x :=
    (hasDerivAt_id' _).sin.fun_div (hasDerivAt_id' _) (by positivity)
  rw [hder.deriv]
  ring

/-- For a positive skew angle x, the quantity x cos x − sin x, which is the numerator of the derivative of sin x / x, has the derivative −x sin x with respect to x. -/
theorem deriv_numerator_of_ratio_slope (x : ℝ) (hx : 0 < x) :
    deriv (fun x ↦ x * cos x - sin x) x = (-x) * sin x := by
  have hder : HasDerivAt (fun x ↦ x * cos x - sin x) _ x :=
    ((hasDerivAt_id' _).fun_mul (hasDerivAt_id' _).cos).fun_sub (hasDerivAt_id' _).sin
  rw [hder.deriv]
  ring

end BondWireSkewDerivativesForThe
